import Mathlib

/-!
# Half-turn symmetry of a perpendicular macrospin under damping-like spin-orbit torque

A single-domain magnet with easy axis z and anisotropy field Hₖ obeys the Gilbert equation with a damping-like spin-orbit torque of amplitude H_DL, polarised along y. There is no applied field or field-like torque. In reduced time τ = γμ₀Hₖt (γ the magnitude of the gyromagnetic ratio), the magnetisation direction m obeys dm/dτ = (T + α m × T)/(1 + α²), with T = −m × (m_z e_z + h m × e_y).

In the theorems, x, y, z are the components of m, a > 0 is the Gilbert damping α, and k > 0 is the reduced drive h = H_DL/Hₖ. Further, tx, ty, tz are the components of T, and fx, fy, fz those of dm/dτ, both at (x, y, z). Each left side is the expression for a component of dm/dτ at (−x, y, −z), the direction rotated by π about y.
-/

open Real

namespace HalfTurnSymmetryOfAPerpendicular

/-- Rotating the magnetisation by π about the polarisation axis, (x, y, z) → (−x, y, −z), reverses the sign of the x component of dm/dτ. -/
theorem rate_x_changes_sign_under_half_turn_about_y (x y z a k tx ty tz fx : ℝ) (ha : 0 < a) (hk : 0 < k) (etx : tx = (-y) * z - k * x * y)
    (ety : ty = x * z + k * (x ^ 2 + z ^ 2)) (etz : tz = (-k) * y * z)
    (efx : fx = (tx + a * (y * tz - z * ty)) / (1 + a ^ 2)) :
    ((-y) * (-z) - k * (-x) * y + a * (y * ((-k) * y * (-z)) - (-z) * ((-x) * (-z) + k * ((-x) ^ 2 + (-z) ^ 2)))) / (1 + a ^ 2) = -fx := by
  subst efx etz ety etx
  ring

/-- Rotating the magnetisation by π about the polarisation axis leaves the y component of dm/dτ unchanged. -/
theorem rate_y_unchanged_under_half_turn_about_y (x y z a k tx ty tz fy : ℝ) (ha : 0 < a) (hk : 0 < k) (etx : tx = (-y) * z - k * x * y)
    (ety : ty = x * z + k * (x ^ 2 + z ^ 2)) (etz : tz = (-k) * y * z)
    (efy : fy = (ty + a * (z * tx - x * tz)) / (1 + a ^ 2)) :
    ((-x) * (-z) + k * ((-x) ^ 2 + (-z) ^ 2) + a * ((-z) * ((-y) * (-z) - k * (-x) * y) - (-x) * ((-k) * y * (-z)))) / (1 + a ^ 2) = fy := by
  subst efy etz ety etx
  ring

/-- Rotating the magnetisation by π about the polarisation axis reverses the sign of the z component of dm/dτ. -/
theorem rate_z_changes_sign_under_half_turn_about_y (x y z a k tx ty tz fz : ℝ) (ha : 0 < a) (hk : 0 < k) (etx : tx = (-y) * z - k * x * y)
    (ety : ty = x * z + k * (x ^ 2 + z ^ 2)) (etz : tz = (-k) * y * z)
    (efz : fz = (tz + a * (x * ty - y * tx)) / (1 + a ^ 2)) :
    ((-k) * y * (-z) + a * ((-x) * ((-x) * (-z) + k * ((-x) ^ 2 + (-z) ^ 2)) - y * ((-y) * (-z) - k * (-x) * y))) / (1 + a ^ 2) = -fz := by
  subst efz etz ety etx
  ring

end HalfTurnSymmetryOfAPerpendicular
